import Mathlib

/-!
# Allowed weight and offset under load for an ingot hanging off-centre from a thin neck

A rigid ingot hangs at rest, off-centre, from a round, linearly elastic, weightless neck of diameter d. Its weight W acts at distance ec (the offset under load) from the centre of a neck section. The largest tensile stress there is taken as 4W/(πd²)·(1 + 8·ec/d); the neck breaks when this reaches the fracture stress s. Wal is the allowed weight.

The neck, of length L, is clamped vertically at its top; z is the depth below the clamp. The ingot's centre of mass lies l below the neck's lower end and, unloaded, b beside the neck axis. With Young's modulus Y and the section's second moment of area I, k = √(W/(YI)). For small slopes, the offset at depth z is taken as w(z) = b·cosh(kz)/(cosh(kL) + kl·sinh(kL)), from the bending equation w″ = k²w. All parameters are positive.
-/

open Real

namespace AllowedWeightAndOffsetUnderLoad

/-- At a given offset ec, the weight Wal = πd²s/(4(1 + 8·ec/d)) makes the largest tensile stress equal to the fracture stress s. -/
theorem max_stress_at_allowed_weight_eq_fracture_stress (d ec s Wal : ℝ) (hd : 0 < d) (hec : 0 < ec) (hs : 0 < s)
    (eWal : Wal = π * d ^ 2 * s / (4 * (1 + 8 * ec / d))) :
    4 * Wal / (π * d ^ 2) * (1 + 8 * ec / d) = s := by
  subst eWal
  field_simp

/-- At a given weight W, inserting the offset (d/8)·(πd²s/(4W) − 1) into the formula for the largest tensile stress gives the fracture stress s. -/
theorem max_stress_at_allowed_offset_eq_fracture_stress (d W s : ℝ) (hd : 0 < d) (hW : 0 < W) (hs : 0 < s) :
    4 * W / (π * d ^ 2) * (1 + 8 * (d / 8 * (π * d ^ 2 * s / (4 * W) - 1)) / d) = s := by
  field_simp
  ring

/-- At fixed offset ec and fracture stress s, the logarithmic derivative of the allowed weight with respect to the neck diameter, (d/Wal)·∂Wal/∂d, equals 2 + 8·ec/(d + 8·ec). -/
theorem log_derivative_of_allowed_weight_in_neck_diameter (d ec s Wal : ℝ) (hd : 0 < d) (hec : 0 < ec) (hs : 0 < s)
    (eWal : Wal = π * d ^ 2 * s / (4 * (1 + 8 * ec / d))) :
    d * deriv (fun d ↦ π * d ^ 2 * s / (4 * (1 + 8 * ec / d))) d / Wal = 2 + 8 * ec / (d + 8 * ec) := by
  subst eWal
  have hder : HasDerivAt (fun d ↦ π * d ^ 2 * s / (4 * (1 + 8 * ec / d))) _ d :=
    ((((hasDerivAt_id' _).fun_pow 2).const_mul π).mul_const s).fun_div ((((hasDerivAt_const _ (8 * ec)).fun_div (hasDerivAt_id' _) (by positivity)).const_add 1).const_mul 4) (by positivity)
  rw [hder.deriv]
  field_simp
  ring

/-- The offset profile w(z) satisfies the condition of the vertical clamp, w′(0) = 0. -/
theorem offset_profile_has_zero_slope_at_clamp (k L l b : ℝ) (hk : 0 < k) (hL : 0 < L) (hl : 0 < l) (hb : 0 < b) :
    deriv (fun z ↦ b * cosh (k * z) / (cosh (k * L) + k * l * sinh (k * L))) 0 = 0 := by
  have hder : HasDerivAt (fun z ↦ b * cosh (k * z) / (cosh (k * L) + k * l * sinh (k * L))) _ 0 :=
    (((hasDerivAt_id' _).const_mul k).cosh.const_mul b).div_const (cosh (k * L) + k * l * sinh (k * L))
  rw [hder.deriv]
  norm_num

/-- The offset profile satisfies w(L) = b − l·w′(L): at the lower end of the neck, the offset is the unloaded offset b less the distance l·w′(L) by which the centre of mass swings back. -/
theorem offset_profile_satisfies_lower_end_condition (k L l b : ℝ) (hk : 0 < k) (hL : 0 < L) (hl : 0 < l) (hb : 0 < b) :
    b * cosh (k * L) / (cosh (k * L) + k * l * sinh (k * L)) = b - l * deriv (fun z ↦ b * cosh (k * z) / (cosh (k * L) + k * l * sinh (k * L))) L := by
  have hder : HasDerivAt (fun z ↦ b * cosh (k * z) / (cosh (k * L) + k * l * sinh (k * L))) _ L :=
    (((hasDerivAt_id' _).const_mul k).cosh.const_mul b).div_const (cosh (k * L) + k * l * sinh (k * L))
  rw [hder.deriv]
  field_simp
  ring

/-- The offset under load at the lower end of the neck, w(L), equals b/(1 + kl·tanh(kL)). -/
theorem offset_under_load_at_lower_end (k L l b : ℝ) (hk : 0 < k) (hL : 0 < L) (hl : 0 < l) (hb : 0 < b) :
    b * cosh (k * L) / (cosh (k * L) + k * l * sinh (k * L)) = b / (1 + k * l * tanh (k * L)) := by
  rw [Real.tanh_eq_sinh_div_cosh]
  field_simp

end AllowedWeightAndOffsetUnderLoad
